import Mathlib

/-!
# Reflection and transmission of a coil's field at a conducting substrate

A circular current loop lies in air above a thick, non-magnetic substrate of conductivity σ. Fields vary as exp(iωt), and displacement currents are neglected in both air and substrate. The depth z is measured downward from the surface. The azimuthal vector potential is split into radial components J₁(kρ), where k > 0 is the radial wavenumber and ρ the distance from the axis.

Relative to the incident amplitude at the surface, a component is exp(−kz) + r exp(kz) in the air between loop and substrate, and t exp(−uz) in the substrate. The reflection coefficient is r = (k − u)/(k + u), and the transmission coefficient is t = 2k/(k + u).

In the physical problem u² = k² + iωμ₀σ, so u is complex. The theorems treat the matching algebra for real u > 0 only.
-/

open Real

namespace ReflectionAndTransmissionOfACoil

/-- The coefficients satisfy 1 + r = t. This is the condition that the vector potential component has the same value on both sides of the surface z = 0. -/
theorem one_add_reflection_eq_transmission (k u : ℝ) (hk : 0 < k) (hu : 0 < u) :
    1 + (k - u) / (k + u) = 2 * k / (k + u) := by
  field_simp
  ring

/-- The coefficients satisfy k(1 − r) = ut. This is the condition that the derivative of the vector potential component with respect to z is the same on both sides of the surface z = 0. -/
theorem reflection_transmission_slope_matching (k u : ℝ) (hk : 0 < k) (hu : 0 < u) :
    k * (1 - (k - u) / (k + u)) = u * 2 * k / (k + u) := by
  field_simp
  ring

end ReflectionAndTransmissionOfACoil
